import Mathlib

/-!
# H₂ in ethane: free-energy slope for three configurations and sample covariance for three samples

One H₂ molecule sits among ethane molecules in a classical canonical system at fixed volume and temperature T. The potential energy is U = W + λX, where W is the energy of the ethane alone and X is the H₂–ethane energy switched on by the coupling parameter λ. Neither W nor X depends on λ.

In the first theorem, a sum over three configurations replaces the configuration integral. Here b is β = 1/(kT), with k the Boltzmann constant, and l is λ. The configurations have W values w1, w2, w3, X values x1, x2, x3, and unnormalised Boltzmann weights exp(−βU) called p1, p2, p3. Their sum zz is the partition function Z, and mX is the canonical average ⟨X⟩.

In the second theorem, x1, x2, x3 and u1, u2, u3 are three sampled values of X and U, with sample means xm and um.
-/

open Real

namespace HInEthaneFreeEnergySlope

/-- For three configurations with energies U = W + λX, and for β > 0 and λ > 0, the derivative of the configurational free energy −(ln Z)/β with respect to λ equals the canonical average ⟨X⟩. -/
theorem free_energy_slope_eq_mean_coupling_energy_three_configurations (b l w1 w2 w3 x1 x2 x3 p1 p2 p3 zz mX : ℝ) (hb : 0 < b) (hl : 0 < l)
    (ep1 : p1 = exp ((-b) * (w1 + l * x1))) (ep2 : p2 = exp ((-b) * (w2 + l * x2)))
    (ep3 : p3 = exp ((-b) * (w3 + l * x3))) (ezz : zz = p1 + p2 + p3)
    (emX : mX = (x1 * p1 + x2 * p2 + x3 * p3) / zz) :
    deriv (fun l ↦ (-log (exp ((-b) * (w1 + l * x1)) + exp ((-b) * (w2 + l * x2)) + exp ((-b) * (w3 + l * x3)))) / b) l = mX := by
  subst emX ezz ep3 ep2 ep1
  have hder : HasDerivAt (fun l ↦ (-log (exp ((-b) * (w1 + l * x1)) + exp ((-b) * (w2 + l * x2)) + exp ((-b) * (w3 + l * x3)))) / b) _ l :=
    (((((((hasDerivAt_id' _).mul_const x1).const_add w1).const_mul (-b)).exp.fun_add ((((hasDerivAt_id' _).mul_const x2).const_add w2).const_mul (-b)).exp).fun_add ((((hasDerivAt_id' _).mul_const x3).const_add w3).const_mul (-b)).exp).log (by positivity)).fun_neg.div_const b
  rw [hder.deriv]
  field_simp
  ring

/-- For three samples, the sum of the products of the deviations of X and U from their sample means equals a sum of two products: (x1 − x2)/√2 times (u1 − u2)/√2, and (x1 + x2 − 2·x3)/√6 times (u1 + u2 − 2·u3)/√6. -/
theorem three_sample_covariance_sum_eq_two_contrast_products (x1 x2 x3 u1 u2 u3 um xm : ℝ) (eum : um = (u1 + u2 + u3) / 3)
    (exm : xm = (x1 + x2 + x3) / 3) :
    (x1 - xm) * (u1 - um) + (x2 - xm) * (u2 - um) + (x3 - xm) * (u3 - um) = (x1 - x2) * (u1 - u2) / 2 + (x1 + x2 - 2 * x3) * (u1 + u2 - 2 * u3) / 6 := by
  subst exm eum
  ring

end HInEthaneFreeEnergySlope
